import Mathlib

/-!
# Corner pessimism for three parameters and delay sensitivities of an air-gapped wire

A wire delay is linear in three independent Gaussian process parameters. Their contributions have magnitudes q1, q2, q3 (absolute sensitivity times standard deviation), with mean mbar and variance vbar (divisor 3). The pessimism factor is the delay shift with every parameter k standard deviations to its adverse side, divided by the true k-sigma shift. It equals the sum of the magnitudes over their root sum of squares.

The derivatives concern the Elmore delay of a wire with ideal source and open end: length len1, thickness thi, width wid, resistivity res. Equally wide neighbours run on both sides at fixed pitch pit. Each space holds an air gap of height gap and, above it, a dielectric of relative permittivity kap. Across the same dielectric, conducting planes lie at distance dis above and below. epsv is the vacuum permittivity; fringe fields are neglected.
-/

open Real

namespace CornerPessimismForThreeParametersAnd

/-- The square of the sum of the three contribution magnitudes equals the sum of their squares plus twice the sum of their pairwise products. -/
theorem sq_sum_contributions_eq_sum_sq_add_cross_terms (q1 q2 q3 : ℝ) (hq1 : 0 < q1) (hq2 : 0 < q2) (hq3 : 0 < q3) :
    (q1 + q2 + q3) ^ 2 = q1 ^ 2 + q2 ^ 2 + q3 ^ 2 + 2 * (q1 * q2 + q1 * q3 + q2 * q3) := by
  ring

/-- The squared differences of all pairs of contribution magnitudes add up to three times the sum of the squared magnitudes, minus the square of their sum. -/
theorem sum_sq_differences_eq_three_mul_sum_sq_sub_sq_sum (q1 q2 q3 : ℝ) (hq1 : 0 < q1) (hq2 : 0 < q2) (hq3 : 0 < q3) :
    (q1 - q2) ^ 2 + (q1 - q3) ^ 2 + (q2 - q3) ^ 2 = 3 * (q1 ^ 2 + q2 ^ 2 + q3 ^ 2) - (q1 + q2 + q3) ^ 2 := by
  ring

/-- For three contributions, the squared pessimism factor equals 3 divided by one plus the ratio of the variance of the magnitudes to their squared mean. -/
theorem sq_pessimism_factor_eq_three_div_one_add_relative_variance (q1 q2 q3 mbar vbar : ℝ) (hq1 : 0 < q1) (hq2 : 0 < q2) (hq3 : 0 < q3)
    (hne : 1 + vbar / mbar ^ 2 ≠ 0) (embar : mbar = (q1 + q2 + q3) / 3)
    (evbar : vbar = ((q1 - mbar) ^ 2 + (q2 - mbar) ^ 2 + (q3 - mbar) ^ 2) / 3) :
    (q1 + q2 + q3) ^ 2 / (q1 ^ 2 + q2 ^ 2 + q3 ^ 2) = 3 / (1 + vbar / mbar ^ 2) := by
  subst evbar embar
  field_simp
  ring

/-- This is the sensitivity of the wire's Elmore delay to the air-gap height: the derivative with respect to gap, with all other quantities held fixed. -/
theorem deriv_elmore_delay_wrt_gap_height (res epsv len1 gap wid thi pit kap dis : ℝ) (hres : 0 < res) (hepsv : 0 < epsv)
    (hlen1 : 0 < len1) (hgap : 0 < gap) (hwid : 0 < wid) (hthi : 0 < thi) (hpit : 0 < pit)
    (hkap : 0 < kap) (hdis : 0 < dis) (hne : wid * (pit - wid) ≠ 0) :
    deriv (fun gap ↦ res * epsv * len1 ^ 2 / thi * ((kap * thi - (kap - 1) * gap) / (wid * (pit - wid)) + kap / dis)) gap = (-res) * epsv * len1 ^ 2 / thi * (kap - 1) / (wid * (pit - wid)) := by
  have hder : HasDerivAt (fun gap ↦ res * epsv * len1 ^ 2 / thi * ((kap * thi - (kap - 1) * gap) / (wid * (pit - wid)) + kap / dis)) _ gap :=
    (((((hasDerivAt_id' _).const_mul (kap - 1)).const_sub (kap * thi)).div_const (wid * (pit - wid))).add_const (kap / dis)).const_mul (res * epsv * len1 ^ 2 / thi)
  rw [hder.deriv]
  ring

/-- This is the sensitivity of the wire's Elmore delay to the linewidth: the derivative with respect to wid at fixed pitch, with the spaces to the neighbours changing accordingly. -/
theorem deriv_elmore_delay_wrt_linewidth (res epsv len1 gap wid thi pit kap dis : ℝ) (hres : 0 < res) (hepsv : 0 < epsv)
    (hlen1 : 0 < len1) (hgap : 0 < gap) (hwid : 0 < wid) (hthi : 0 < thi) (hpit : 0 < pit)
    (hkap : 0 < kap) (hdis : 0 < dis) (hne : wid * (pit - wid) ≠ 0)
    (hne1 : wid ^ 2 * (pit - wid) ^ 2 ≠ 0) :
    deriv (fun wid ↦ res * epsv * len1 ^ 2 / thi * ((kap * thi - (kap - 1) * gap) / (wid * (pit - wid)) + kap / dis)) wid = (-res) * epsv * len1 ^ 2 / thi * (kap * thi - (kap - 1) * gap) * (pit - 2 * wid) / (wid ^ 2 * (pit - wid) ^ 2) := by
  have hder : HasDerivAt (fun wid ↦ res * epsv * len1 ^ 2 / thi * ((kap * thi - (kap - 1) * gap) / (wid * (pit - wid)) + kap / dis)) _ wid :=
    (((hasDerivAt_const _ (kap * thi - (kap - 1) * gap)).fun_div ((hasDerivAt_id' _).fun_mul ((hasDerivAt_id' _).const_sub pit)) hne).add_const (kap / dis)).const_mul (res * epsv * len1 ^ 2 / thi)
  rw [hder.deriv]
  ring

end CornerPessimismForThreeParametersAnd
